import Mathlib

/-!
# Macroparticle deposit widths in a curved arc filter

Macroparticles from a cathodic arc enter a duct shaped as a torus sector, with major radius R and inner tube radius a. They leave every entrance point in every direction, travel straight and stay where they strike. Let q = arccos((R − a)/(R + a)). A witness plate lies across the duct at bend angle p from the entrance (angles in radians). For q < p ≤ 2q, its deposit has the midplane width w = (R + a)(1 − cos q / cos(p − q)), measured from the outer wall.

To infer the radii, let x = tan q, and let y be the width at 90° divided by the width at 60°, with both plates in that range. Then y = (x − 1)(1 + √3·x) / (x(√3·x − 1)). These formulas for w and y are taken as given.
-/

open Real

namespace MacroparticleDepositWidthsInACurved

/-- For positive x and y, the width-ratio relation with its denominator cleared and all terms on one side, (x − 1)(1 + √3·x) − y·x(√3·x − 1), expands to √3(1 − y)x² + (1 + y − √3)x − 1. -/
theorem width_ratio_relation_expands_to_quadratic (x y : ℝ) (hx : 0 < x) (hy : 0 < y) :
    (x - 1) * (1 + √3 * x) - y * x * (√3 * x - 1) = √3 * (1 - y) * x ^ 2 + (1 + y - √3) * x - 1 := by
  ring

/-- For positive p and q with cos(p − q) ≠ 0, the expression 1 − cos q / cos(p − q) for the relative deposit width w/(R + a) has the derivative −cos q · sin(p − q) / cos²(p − q) with respect to the plate angle p, at fixed q. -/
theorem deriv_relative_deposit_width_wrt_plate_angle (p q : ℝ) (hp : 0 < p) (hq : 0 < q) (hne : cos (p - q) ≠ 0)
    (hne1 : (cos (p - q)) ^ 2 ≠ 0) :
    deriv (fun p ↦ 1 - cos q / cos (p - q)) p = (-cos q) * sin (p - q) / (cos (p - q)) ^ 2 := by
  have hder : HasDerivAt (fun p ↦ 1 - cos q / cos (p - q)) _ p :=
    ((hasDerivAt_const _ (cos q)).fun_div ((hasDerivAt_id' _).sub_const q).cos hne).const_sub 1
  rw [hder.deriv]
  ring

end MacroparticleDepositWidthsInACurved
